import Mathlib

/-!
# Laser photodetachment of negative ions measured with a positive probe

A laser pulse detaches electrons from the single negative ion species of a quasi-neutral plasma, one per absorbed photon. A positive probe inside the uniform beam collects electrons and negative ions through a fixed area. Other changes in the ion densities are neglected.

The pulse energy is y, and b is photon energy times beam area divided by detachment cross section. Before the pulse, n1 is the electron density and n2 the negative ion density; v1 and v2 are the mean thermal speeds of electrons and negative ions. The detached fraction is f. The total probe currents before and after the pulse, divided by elementary charge times collecting area over 4, are before and after.

Two readings of the relative current jump, the second at doubled pulse energy, are g(1 − x) and g(1 − x²). Here g is the jump at full detachment, and x is exp(−y/b) at the first pulse energy.
-/

open Real

namespace LaserPhotodetachmentOfNegativeIonsMeasured

/-- The detached fraction 1 − exp(−y/b), as a function of the pulse energy y, has slope 1/b at zero pulse energy. -/
theorem detached_fraction_initial_slope (b : ℝ) (hb : 0 < b) :
    deriv (fun y ↦ 1 - exp ((-y) / b)) 0 = 1 / b := by
  have hder : HasDerivAt (fun y ↦ 1 - exp ((-y) / b)) _ 0 :=
    ((hasDerivAt_id' _).fun_neg.div_const b).exp.const_sub 1
  rw [hder.deriv]
  simp
  ring

/-- The relative jump of the total probe current is expressed by the detached fraction, the density ratio n2/n1 of negative ions to electrons, and the ratio v2/v1 of their mean speeds. -/
theorem relative_jump_of_total_probe_current (n1 n2 v1 v2 f after before : ℝ) (hn1 : 0 < n1) (hn2 : 0 < n2) (hv1 : 0 < v1)
    (hv2 : 0 < v2) (hf : 0 < f) (eafter : after = (n1 + f * n2) * v1 + (1 - f) * n2 * v2)
    (ebefore : before = n1 * v1 + n2 * v2) :
    (after - before) / before = n2 / n1 * f * (1 - v2 / v1) / (1 + n2 / n1 * (v2 / v1)) := by
  subst ebefore eafter
  field_simp
  ring

/-- The relative current jump at full detachment equals the square of the first reading divided by twice the first reading minus the second, provided this divisor is not zero. -/
theorem full_detachment_jump_from_two_readings (g x : ℝ) (hg : 0 < g) (hx : 0 < x) (hne : 2 * g * (1 - x) - g * (1 - x ^ 2) ≠ 0) :
    (g * (1 - x)) ^ 2 / (2 * g * (1 - x) - g * (1 - x ^ 2)) = g := by
  grind

/-- The first reading divided by the increase from the first to the second equals 1/x, provided the two readings differ. -/
theorem attenuation_factor_from_two_readings (g x : ℝ) (hg : 0 < g) (hx : 0 < x) (hne : g * (1 - x ^ 2) - g * (1 - x) ≠ 0) :
    g * (1 - x) / (g * (1 - x ^ 2) - g * (1 - x)) = 1 / x := by
  grind

end LaserPhotodetachmentOfNegativeIonsMeasured
